import Mathlib

/-!
# Energy filtering of carriers in a strongly degenerate superlattice

The barriers of a semiconductor superlattice remove from conduction every carrier with kinetic energy below the barrier top and leave the others unchanged. Transport follows the linearised Boltzmann equation with a relaxation time that is a power of the energy, in a parabolic band. The chemical potential does not depend on the barrier height, and the host is strongly degenerate.

The symbol y is the height of the barrier top above the chemical potential, divided by k_BT. The symbol w is −k_BT ∂f₀/∂E at the energy of the barrier top, where f₀ is the Fermi function and E the energy.

In this limit the conductivity is proportional to K₀ = 1/(exp y + 1). The Seebeck coefficient is (k_B/q) K₁/K₀, with K₁ = y/(exp y + 1) + log(1 + exp(−y)) and the carrier charge q.
-/

open Real

namespace EnergyFilteringOfCarriersInA

/-- For a barrier top above the chemical potential, the derivative of the conductivity factor K₀ with respect to the reduced barrier height y is −w. -/
theorem deriv_conductivity_factor_eq_neg_weight (y w : ℝ) (hy : 0 < y) (ew : w = exp (-y) / (1 + exp (-y)) ^ 2) :
    deriv (fun y ↦ 1 / (exp y + 1)) y = -w := by
  subst ew
  have hder : HasDerivAt (fun y ↦ 1 / (exp y + 1)) _ y :=
    (hasDerivAt_const _ 1).fun_div ((hasDerivAt_id' _).exp.add_const 1) (by positivity)
  rw [hder.deriv]
  simp only [Real.exp_add, Real.exp_sub, Real.exp_neg]
  field_simp
  ring

/-- For a barrier top above the chemical potential, the derivative of K₁, the numerator of the Seebeck coefficient, with respect to the reduced barrier height y is −y w. -/
theorem deriv_seebeck_numerator_eq_neg_height_mul_weight (y w : ℝ) (hy : 0 < y) (ew : w = exp (-y) / (1 + exp (-y)) ^ 2) :
    deriv (fun y ↦ y / (exp y + 1) + log (1 + exp (-y))) y = (-y) * w := by
  subst ew
  have hder : HasDerivAt (fun y ↦ y / (exp y + 1) + log (1 + exp (-y))) _ y :=
    ((hasDerivAt_id' _).fun_div ((hasDerivAt_id' _).exp.add_const 1) (by positivity)).fun_add (((hasDerivAt_id' _).fun_neg.exp.const_add 1).log (by positivity))
  rw [hder.deriv]
  simp only [Real.exp_add, Real.exp_sub, Real.exp_neg]
  field_simp
  ring

end EnergyFilteringOfCarriersInA
